import Mathlib

/-!
# Order of electroless copper plating in hydroxide

In an electroless copper bath, hydroxide (concentration x) converts methylene glycol to its anion, glycolate, with equilibrium constant kk = [glycolate]/([methylene glycol]·x). The total concentration of both forms is cF; that of glycolate is g, or y in the electrode laws. Only glycolate is oxidised. The partial current densities, as positive magnitudes at potential E, are pa·y·exp(E/ba) for oxidation and pc·exp(−E/bc) for copper reduction, with constant pa, pc, ba and bc. They are equal at the mixed potential Ey, and lny is the logarithm of their common value. The plating rate is proportional to this value.

For the temperature dependence, t = T/T₀ is the temperature relative to a reference T₀, kk is the equilibrium constant at T₀ and kt that at t. With constant reaction enthalpy ΔH, bb = −ΔH/(R·T₀). The factor ss = ba/(ba + bc) is taken as independent of temperature.
-/

open Real

namespace OrderOfElectrolessCopperPlatingIn

/-- The glycolate concentration cF·kk·x/(1 + kk·x), with the remaining formaldehyde present as methylene glycol, satisfies the equilibrium condition with constant kk. -/
theorem glycolate_concentration_satisfies_equilibrium (kk x cF g : ℝ) (hkk : 0 < kk) (hx : 0 < x) (hcF : 0 < cF) (hne : (cF - g) * x ≠ 0)
    (eg : g = cF * kk * x / (1 + kk * x)) :
    g / ((cF - g) * x) = kk := by
  subst eg
  field_simp
  ring

/-- At the potential Ey given by the stated formula, the logarithms of the oxidation and reduction current densities are equal. -/
theorem partial_currents_equal_at_mixed_potential (pa pc ba bc y Ey : ℝ) (hpa : 0 < pa) (hpc : 0 < pc) (hba : 0 < ba) (hbc : 0 < bc)
    (hy : 0 < y) (eEy : Ey = ba * bc / (ba + bc) * (log pc - log (pa * y))) :
    log (pa * y) + Ey / ba = log pc - Ey / bc := by
  subst eEy
  field_simp
  ring

/-- At the mixed potential, the logarithm of the copper reduction current density is the weighted mean of log(pa·y) and log pc, with weights ba/(ba + bc) and bc/(ba + bc). -/
theorem log_current_at_mixed_potential (pa pc ba bc y Ey lny : ℝ) (hpa : 0 < pa) (hpc : 0 < pc) (hba : 0 < ba) (hbc : 0 < bc)
    (hy : 0 < y) (eEy : Ey = ba * bc / (ba + bc) * (log pc - log (pa * y)))
    (elny : lny = ba / (ba + bc) * log (pa * y) + bc / (ba + bc) * log pc) :
    log pc - Ey / bc = lny := by
  subst elny eEy
  field_simp
  ring

/-- The derivative of the logarithm of the glycolate concentration with respect to the logarithm of the hydroxide concentration equals the fraction of formaldehyde present as methylene glycol. -/
theorem glycolate_order_in_hydroxide_eq_protonated_fraction (kk x cF g : ℝ) (hkk : 0 < kk) (hx : 0 < x) (hcF : 0 < cF)
    (eg : g = cF * kk * x / (1 + kk * x)) :
    x * deriv (fun x ↦ log (cF * kk * x / (1 + kk * x))) x = (cF - g) / cF := by
  subst eg
  have hder : HasDerivAt (fun x ↦ log (cF * kk * x / (1 + kk * x))) _ x :=
    (((hasDerivAt_id' _).const_mul (cF * kk)).fun_div (((hasDerivAt_id' _).const_mul kk).const_add 1) (by positivity)).log (by positivity)
  rw [hder.deriv]
  field_simp

/-- The derivative of the logarithm of the current density at the mixed potential with respect to the logarithm of the hydroxide concentration is ba/(ba + bc)/(1 + kk·x). This is the order of the plating rate in hydroxide. -/
theorem plating_order_in_hydroxide (kk x cF pa pc ba bc : ℝ) (hkk : 0 < kk) (hx : 0 < x) (hcF : 0 < cF) (hpa : 0 < pa)
    (hpc : 0 < pc) (hba : 0 < ba) (hbc : 0 < bc) :
    x * deriv (fun x ↦ ba / (ba + bc) * log (pa * (cF * kk * x / (1 + kk * x))) + bc / (ba + bc) * log pc) x = ba / (ba + bc) / (1 + kk * x) := by
  have hder : HasDerivAt (fun x ↦ ba / (ba + bc) * log (pa * (cF * kk * x / (1 + kk * x))) + bc / (ba + bc) * log pc) _ x :=
    ((((((hasDerivAt_id' _).const_mul (cF * kk)).fun_div (((hasDerivAt_id' _).const_mul kk).const_add 1) (by positivity)).const_mul pa).log (by positivity)).const_mul (ba / (ba + bc))).add_const (bc / (ba + bc) * log pc)
  rw [hder.deriv]
  field_simp
  ring

/-- The derivative of the mixed potential with respect to the logarithm of the hydroxide concentration is −ba·bc/(ba + bc)/(1 + kk·x). -/
theorem mixed_potential_shift_with_log_hydroxide (kk x cF pa pc ba bc : ℝ) (hkk : 0 < kk) (hx : 0 < x) (hcF : 0 < cF) (hpa : 0 < pa)
    (hpc : 0 < pc) (hba : 0 < ba) (hbc : 0 < bc) :
    x * deriv (fun x ↦ ba * bc / (ba + bc) * (log pc - log (pa * (cF * kk * x / (1 + kk * x))))) x = (-ba) * bc / (ba + bc) / (1 + kk * x) := by
  have hder : HasDerivAt (fun x ↦ ba * bc / (ba + bc) * (log pc - log (pa * (cF * kk * x / (1 + kk * x))))) _ x :=
    ((((((hasDerivAt_id' _).const_mul (cF * kk)).fun_div (((hasDerivAt_id' _).const_mul kk).const_add 1) (by positivity)).const_mul pa).log (by positivity)).const_sub (log pc)).const_mul (ba * bc / (ba + bc))
  rw [hder.deriv]
  field_simp
  ring

/-- At fixed hydroxide concentration, the derivative of the plating order with respect to the relative temperature t is the order itself times kt·x/(1 + kt·x) times bb/t². -/
theorem plating_order_deriv_relative_temperature (kk x t bb ss kt : ℝ) (hkk : 0 < kk) (hx : 0 < x) (ht : 0 < t) (hbb : 0 < bb)
    (hss : 0 < ss) (ekt : kt = kk * exp (bb * (1 / t - 1))) :
    deriv (fun t ↦ ss / (1 + kk * exp (bb * (1 / t - 1)) * x)) t = ss / (1 + kt * x) * kt * x / (1 + kt * x) * bb / t ^ 2 := by
  subst ekt
  have hder : HasDerivAt (fun t ↦ ss / (1 + kk * exp (bb * (1 / t - 1)) * x)) _ t :=
    (hasDerivAt_const _ ss).fun_div (((((((hasDerivAt_const _ 1).fun_div (hasDerivAt_id' _) (by positivity)).sub_const 1).const_mul bb).exp.const_mul kk).mul_const x).const_add 1) (by positivity)
  rw [hder.deriv]
  field_simp
  ring

end OrderOfElectrolessCopperPlatingIn
